import Mathlib

/-!
# Group size for estimating a run variance component

Wafers are processed in runs of equal size, with one reading per wafer. Each reading is a constant mean plus a run effect of variance σ_A² and a residual of variance σ_E², all independent and normal. The estimator of σ_A² is the between-run mean square minus the within-run mean square, divided by the number of wafers per run.

n is the number of wafers per run, M the total number of wafers, and t = σ_A²/σ_E² the true ratio of the variance components. t0 is the ratio assumed in planning. g = 2t + nt² + 1/(n − 1) is the many-run variance factor: for large M at fixed n and t, the variance of the estimator is 2σ_E⁴g/M to leading order. n is treated as a real number.
-/

open Real

namespace GroupSizeForEstimatingARun

/-- The variance of the estimator in units of 2σ_E⁴, written as the sum of the contributions of the between-run and within-run mean squares, equals a form in which n enters only through 1/(M − n) and 1/(n − 1). -/
theorem estimator_variance_partial_fractions (t n M : ℝ) (ht : 0 < t) (hn : 0 < n) (hM : 0 < M) (hne : n * (M - n) ≠ 0)
    (hne1 : M * n * (n - 1) ≠ 0) (hne2 : M - n ≠ 0) (hne3 : n - 1 ≠ 0) :
    (1 + n * t) ^ 2 / (n * (M - n)) + 1 / (M * n * (n - 1)) = ((1 + M * t) ^ 2 / (M - n) - M * t ^ 2 + 1 / (n - 1)) / M := by
  field_simp
  ring

/-- The many-run variance factor g equals t² + 4t plus the term (t(n − 1) − 1)²/(n − 1). -/
theorem variance_factor_completed_square (t n g : ℝ) (ht : 0 < t) (hn : 0 < n) (hne : n - 1 ≠ 0)
    (eg : g = 2 * t + n * t ^ 2 + 1 / (n - 1)) :
    g = t ^ 2 + 4 * t + (t * (n - 1) - 1) ^ 2 / (n - 1) := by
  subst eg
  field_simp
  ring

/-- The derivative of the many-run variance factor with respect to the number of wafers per run is zero at n = 1 + 1/t. -/
theorem variance_factor_stationary_in_group_size (t : ℝ) (ht : 0 < t) (hne : 1 + 1 / t - 1 ≠ 0) :
    deriv (fun n ↦ 2 * t + n * t ^ 2 + 1 / (n - 1)) (1 + 1 / t) = 0 := by
  have hder : HasDerivAt (fun n ↦ 2 * t + n * t ^ 2 + 1 / (n - 1)) _ (1 + 1 / t) :=
    (((hasDerivAt_id' _).mul_const (t ^ 2)).const_add (2 * t)).fun_add ((hasDerivAt_const _ 1).fun_div ((hasDerivAt_id' _).sub_const 1) (by positivity))
  rw [hder.deriv]
  field_simp
  ring

/-- With n = 1 + 1/t wafers per run, the many-run variance factor equals t² + 4t. -/
theorem variance_factor_at_stationary_group_size (t : ℝ) (ht : 0 < t) (hne : 1 + 1 / t - 1 ≠ 0) :
    2 * t + (1 + 1 / t) * t ^ 2 + 1 / (1 + 1 / t - 1) = t ^ 2 + 4 * t := by
  field_simp
  ring

/-- Going from n to n + 1 wafers per run changes the many-run variance factor by t² − 1/(n(n − 1)). -/
theorem variance_factor_change_for_one_more_wafer (t n g : ℝ) (ht : 0 < t) (hn : 0 < n) (hne : n - 1 ≠ 0) (hne1 : n + 1 - 1 ≠ 0)
    (hne2 : n * (n - 1) ≠ 0) (eg : g = 2 * t + n * t ^ 2 + 1 / (n - 1)) :
    2 * t + (n + 1) * t ^ 2 + 1 / (n + 1 - 1) - g = t ^ 2 - 1 / (n * (n - 1)) := by
  subst eg
  field_simp
  ring

/-- If the group size is set to n = 1 + 1/t0 from the assumed ratio t0 while the true ratio is t, the many-run variance factor equals t² + 4t plus (t − t0)²/t0. -/
theorem variance_factor_for_assumed_ratio (t t0 : ℝ) (ht : 0 < t) (ht0 : 0 < t0) (hne : 1 + 1 / t0 - 1 ≠ 0) :
    2 * t + (1 + 1 / t0) * t ^ 2 + 1 / (1 + 1 / t0 - 1) = t ^ 2 + 4 * t + (t - t0) ^ 2 / t0 := by
  field_simp
  ring

end GroupSizeForEstimatingARun
